import Mathlib

/-!
# Linear response of a discharge to small power changes

A discharge with prescribed absorbed power is linearised about a steady state. The electrons are Maxwellian with one temperature T (in energy units), and gas density and gas temperature are fixed. Per electron, F is the energy lost per unit time, including the energy carried to the walls, and ν is the ionisation rate minus the loss rate. Both depend on T alone and follow it without delay.

Three parameters, taken at the steady state and assumed positive, appear below: g = dν/d ln T, w = F/(3T/2) and phi = d ln F/d ln T. The relative density response to a relative power change has the transfer function g·w/D(s), where s is the Laplace variable and D(s) = s² + (g + phi·w)·s + g·w.
-/

open Real

namespace LinearResponseOfADischargeTo

/-- The discriminant of D equals (g − w)² plus the term (phi − 1)·w·(2g + (phi + 1)·w). -/
theorem discriminant_of_response_denominator (g w phi : ℝ) (hg : 0 < g) (hw : 0 < w) (hphi : 0 < phi) :
    (g + phi * w) ^ 2 - 4 * g * w = (g - w) ^ 2 + (phi - 1) * w * (2 * g + (phi + 1) * w) := by
  ring

/-- At s = −g, the denominator D has the value g·w·(1 − phi). -/
theorem response_denominator_at_neg_g (g w phi : ℝ) (hg : 0 < g) (hw : 0 < w) (hphi : 0 < phi) :
    (-g) ^ 2 + (g + phi * w) * (-g) + g * w = g * w * (1 - phi) := by
  ring

/-- At s = −w, the denominator D has the value w²·(1 − phi). -/
theorem response_denominator_at_neg_w (g w phi : ℝ) (hg : 0 < g) (hw : 0 < w) (hphi : 0 < phi) :
    (-w) ^ 2 + (g + phi * w) * (-w) + g * w = w ^ 2 * (1 - phi) := by
  ring

end LinearResponseOfADischargeTo
